import Mathlib

/-!
# Gaussian smearing and filtering error in sputter depth profiling

A sputter depth profile of nitrogen in a thin SiON film is smeared by a normalised Gaussian depth response of standard deviation s, the same at every depth. Noise of zero mean is added. Smearing multiplies the Fourier component of the true profile at wave number k by exp(−s²k²/2).

Each component is estimated from its own measured coefficient, multiplied by a fixed real filter factor. The symbol q is the filter factor times the smearing factor, so the signal part of the estimate is q times the true component. The symbol r is the ratio of the component's signal amplitude to its root-mean-square noise amplitude, after smearing and before filtering. The mean-square error of the estimate, divided by the squared amplitude of the true component, is (q − 1)² + q²/r².
-/

open Real

namespace GaussianSmearingAndFilteringErrorIn

/-- The derivative of the smearing factor exp(−s²k²/2) with respect to the wave number k is −s²k times the factor itself, for positive k and s. -/
theorem deriv_gaussian_smearing_factor (k s : ℝ) (hk : 0 < k) (hs : 0 < s) :
    deriv (fun k ↦ exp ((-s ^ 2) * k ^ 2 / 2)) k = (-s ^ 2) * k * exp ((-s ^ 2) * k ^ 2 / 2) := by
  have hder : HasDerivAt (fun k ↦ exp ((-s ^ 2) * k ^ 2 / 2)) _ k :=
    ((((hasDerivAt_id' _).fun_pow 2).const_mul (-s ^ 2)).div_const 2).exp
  rw [hder.deriv]
  ring

/-- The relative mean-square error (q − 1)² + q²/r² of a filtered component equals (1 + r²)/r² times the square of q − r²/(1 + r²), plus 1/(1 + r²), for positive r. -/
theorem relative_filter_error_eq_completed_square (r q : ℝ) (hr : 0 < r) :
    (q - 1) ^ 2 + q ^ 2 / r ^ 2 = (1 + r ^ 2) / r ^ 2 * (q - r ^ 2 / (1 + r ^ 2)) ^ 2 + 1 / (1 + r ^ 2) := by
  field_simp
  ring

end GaussianSmearingAndFilteringErrorIn
